import Mathlib

/-!
# Liquidus of a compound AB in equilibrium with a regular liquid

A solid line compound AB is in equilibrium with a regular liquid of A and B at fixed pressure. The liquid's Gibbs energy of mixing has the interaction term W·x(1 − x) per mole of atoms, where x is the atomic fraction of B. AB melts at T_F with constant entropy of fusion ΔS per mole of AB.

Here s = ΔS/R, om = W/(R·T_F), ww = W/(RT), q = (x − 1/2)² and ep = x. For the supersaturation, hh = (ΔS·T_F + W/2)/R, tl is the temperature at which the melt was saturated, and dd is the undercooling below it. In the last theorem tl is instead the melting temperature T_F, and the interaction depends linearly on temperature: W/R = aa − bb·T. Elsewhere W is constant.
-/

open Real

namespace LiquidusOfACompoundAbIn

/-- The liquidus temperature divided by the melting temperature, as a function of the squared composition shift q, has the derivative −(4 − 2·om)/s at q = 0. -/
theorem liquidus_slope_in_squared_composition_shift_at_melting_point (s om : ℝ) (hs : 0 < s) (hom : 0 < om) (hne : 1 - log (1 - 4 * 0) / s ≠ 0) :
    deriv (fun q ↦ (1 + 2 * om * q / s) / (1 - log (1 - 4 * q) / s)) 0 = (-(4 - 2 * om)) / s := by
  have hder : HasDerivAt (fun q ↦ (1 + 2 * om * q / s) / (1 - log (1 - 4 * q) / s)) _ 0 :=
    ((((hasDerivAt_id' _).const_mul (2 * om)).div_const s).const_add 1).fun_div ((((((hasDerivAt_id' _).const_mul 4).const_sub 1).log (by positivity)).div_const s).const_sub 1) (by positivity)
  rw [hder.deriv]
  simp
  ring

/-- The correction −ln(1 − ep) + 2·ww·ep·(1 − ep) to the logarithm of the leading dilute solubility has the derivative 1 + 2·ww with respect to ep at ep = 0. -/
theorem first_order_correction_to_log_dilute_solubility (ww : ℝ) (hww : 0 < ww) :
    deriv (fun ep ↦ (-log (1 - ep)) + 2 * ww * ep * (1 - ep)) 0 = 1 + 2 * ww := by
  have hder : HasDerivAt (fun ep ↦ (-log (1 - ep)) + 2 * ww * ep * (1 - ep)) _ 0 :=
    (((hasDerivAt_id' _).const_sub 1).log (by positivity)).fun_neg.fun_add (((hasDerivAt_id' _).const_mul (2 * ww)).fun_mul ((hasDerivAt_id' _).const_sub 1))
  rw [hder.deriv]
  ring

/-- For a dilute melt whose solubility follows the Arrhenius law, the derivative of the supersaturation with respect to the undercooling dd is hh/tl² at dd = 0. -/
theorem dilute_supersaturation_slope_at_zero_undercooling (hh tl : ℝ) (hhh : 0 < hh) (htl : 0 < tl) (hne : tl - 0 ≠ 0) :
    deriv (fun dd ↦ exp (hh * (1 / (tl - dd) - 1 / tl)) - 1) 0 = hh / tl ^ 2 := by
  have hder : HasDerivAt (fun dd ↦ exp (hh * (1 / (tl - dd) - 1 / tl)) - 1) _ 0 :=
    ((((hasDerivAt_const _ 1).fun_div ((hasDerivAt_id' _).const_sub tl) (by positivity)).sub_const (1 / tl)).const_mul hh).exp.sub_const 1
  rw [hder.deriv]
  simp
  ring

/-- Subtracting tl times the Arrhenius intercept combination s + bb/2 from the slope combination s·tl + aa/2 and doubling the result gives the interaction at the melting point, aa − bb·tl. -/
theorem interaction_at_melting_point_from_arrhenius_combinations (s tl aa bb : ℝ) (hs : 0 < s) (htl : 0 < tl) (haa : 0 < aa) (hbb : 0 < bb) :
    2 * (s * tl + aa / 2 - (s + bb / 2) * tl) = aa - bb * tl := by
  ring

end LiquidusOfACompoundAbIn
